import Mathlib

/-!
# Ornstein–Zernike relation and the Lorentzian structure factor

Consider a classical, homogeneous, isotropic one-component fluid just above its liquid–gas critical temperature. Its number density ρ is written nn. The Fourier transform ĥ(k) of the total correlation function at wave number k is written hh, and the structure factor is S = 1 + ρĥ. The direct correlation function c is defined by the Ornstein–Zernike relation, ĥ = ĉ + ρĉĥ in Fourier space. Assuming that c has finite range and a positive second moment, 1/S(k) = 1/S₀ + R²k² + O(k⁴). Here S₀ = S(0) is written s0, and the length R, with R² = (ρ/6)∫r²c(r) d³r, is written w. The correlation length ξ is defined by ξ² = R²S₀. The theorems are algebraic identities, stated for positive values of all their variables, including hh.
-/

open Real

namespace OrnsteinZernikeRelationAndTheLorentzian

/-- For positive ρ and ĥ, the expression ĉ = ĥ/(1 + ρĥ) satisfies the Fourier-space Ornstein–Zernike relation ĉ + ρĉĥ = ĥ. -/
theorem direct_correlation_solves_ornstein_zernike (hh nn : ℝ) (hhh : 0 < hh) (hnn : 0 < nn) :
    hh / (1 + nn * hh) + nn * hh * hh / (1 + nn * hh) = hh := by
  field_simp

/-- For positive ρ and ĥ, with ĉ = ĥ/(1 + ρĥ), the quantity 1 − ρĉ equals the reciprocal of the structure factor S = 1 + ρĥ. -/
theorem one_sub_density_mul_direct_correlation_eq_inv_structure_factor (hh nn : ℝ) (hhh : 0 < hh) (hnn : 0 < nn) :
    1 - nn * hh / (1 + nn * hh) = 1 / (1 + nn * hh) := by
  field_simp
  ring

/-- The reciprocal of 1/S₀ + R²k², the expansion of 1/S truncated at second order in k, is the Lorentzian S₀/(1 + k²ξ²) with ξ² = R²S₀. -/
theorem reciprocal_of_quadratic_truncation_is_lorentzian (k w s0 : ℝ) (hk : 0 < k) (hw : 0 < w) (hs0 : 0 < s0) :
    1 / (1 / s0 + w ^ 2 * k ^ 2) = s0 / (1 + k ^ 2 * w ^ 2 * s0) := by
  field_simp

/-- For positive ρ and ĥ, with ĉ = ĥ/(1 + ρĥ) and 1 − ρĉ nonzero, the transform of the total correlation function splits as ĥ = ĉ + ρĉ²/(1 − ρĉ). -/
theorem total_correlation_eq_direct_plus_indirect_part (hh nn : ℝ) (hhh : 0 < hh) (hnn : 0 < nn) (hne : 1 - nn * hh / (1 + nn * hh) ≠ 0) :
    hh / (1 + nn * hh) + nn * (hh / (1 + nn * hh)) ^ 2 / (1 - nn * hh / (1 + nn * hh)) = hh := by
  field_simp
  ring

end OrnsteinZernikeRelationAndTheLorentzian
